import Mathlib

/-!
# Carrier density and depletion capacitance in a bipolar transistor with a moving base boundary

The n-type base of a bipolar transistor lies between the emitter at x = 0 and the edge of the collector depletion layer at x = w, which moves as the voltage changes. The base is quasineutral and in high injection. For slow changes, the excess carrier density is a straight line in x plus a first-order correction.

Qs is the excess charge in the base, v its time derivative, u the time derivative of the base width w, Ds the ambipolar diffusivity and taus the high-injection lifetime. qA is the elementary charge times the area. The depletion layer holds the space charge of the donors, of density Ns. vs is the voltage across it, built-in part included, and es is the permittivity divided by the elementary charge. The depletion width is √(2 · es · vs / Ns).
-/

open Real

namespace CarrierDensityAndDepletionCapacitanceIn

/-- The first-order correction to the excess carrier density, evaluated at the depletion edge x = w, leaves the number 1 unchanged when added to it. The correction is therefore zero there. -/
theorem density_correction_vanishes_at_depletion_edge (w Qs Ds taus qA u v : ℝ) (hw : 0 < w) (hQs : 0 < Qs) (hDs : 0 < Ds) (htaus : 0 < taus)
    (hqA : 0 < qA) :
    1 + (2 * Qs * u / (qA * Ds) * (w / (6 * w) - w ^ 2 / (2 * w ^ 2) + w ^ 3 / (3 * w ^ 3)) + 2 * w * (v + Qs / taus) / (qA * Ds) * (1 / 12 - 5 * w / (12 * w) + w ^ 2 / (2 * w ^ 2) - w ^ 3 / (6 * w ^ 3))) = 1 := by
  field_simp
  ring

/-- The derivative of the depletion layer's donor charge with respect to the voltage across the layer is the permittivity times the area divided by the depletion width. -/
theorem deriv_depletion_charge_eq_junction_capacitance (qA Ns es vs : ℝ) (hqA : 0 < qA) (hNs : 0 < Ns) (hes : 0 < es) (hvs : 0 < vs) :
    deriv (fun vs ↦ qA * Ns * √(2 * es * vs / Ns)) vs = es * qA / √(2 * es * vs / Ns) := by
  have hder : HasDerivAt (fun vs ↦ qA * Ns * √(2 * es * vs / Ns)) _ vs :=
    ((((hasDerivAt_id' _).const_mul (2 * es)).div_const Ns).sqrt (by positivity)).const_mul (qA * Ns)
  rw [hder.deriv]
  field_simp

end CarrierDensityAndDepletionCapacitanceIn
